import Mathlib

/-!
# Nickel polishing with passivation: film coverage, rate bound and load contrast

Nickel is polished in a peroxide–citrate slurry at constant surface peroxide concentration C. Active patches recede at speed kC and passivate at frequency aa = kₚC^m; passive patches do not recede and reopen at frequency kds, independent of C. The passive fraction θ obeys dθ/dt = aa·(1−θ) − kds·θ. Here tt is time t, and th0, ths, tht are the initial, steady and current passive fractions.

The steady removal rate is R = kC/(1+Ks·C^m), with Ks = kₚ/kds and passivation order mg = m. For m > 1, write 1/R = wu+(1−w)v with weight wt = w, u ∝ 1/C and v ∝ C^(m−1); it is bounded below by the geometric mean u^w·v^(1−w).

A recess untouched by the pad, at the same concentration, reopens at frequency k₀; its rate R₀ has Kz = kₚ/k₀ replacing Ks. Finally, qq = C^m.
-/

open Real

namespace NickelPolishingWithPassivationFilmCoverage

/-- At positive times, the passive fraction tht = ths + (th0 − ths)·exp(−(aa + kds)·tt), with ths = aa/(aa + kds), satisfies the coverage balance: its time derivative is aa·(1 − tht) − kds·tht. -/
theorem relaxing_coverage_satisfies_balance (aa kds tt th0 ths tht : ℝ) (haa : 0 < aa) (hkds : 0 < kds) (htt : 0 < tt)
    (hth0 : 0 < th0) (eths : ths = aa / (aa + kds))
    (etht : tht = ths + (th0 - ths) * exp ((-(aa + kds)) * tt)) :
    deriv (fun tt ↦ aa / (aa + kds) + (th0 - aa / (aa + kds)) * exp ((-(aa + kds)) * tt)) tt = aa * (1 - tht) - kds * tht := by
  subst etht eths
  have hder : HasDerivAt (fun tt ↦ aa / (aa + kds) + (th0 - aa / (aa + kds)) * exp ((-(aa + kds)) * tt)) _ tt :=
    (((hasDerivAt_id' _).const_mul (-(aa + kds))).exp.const_mul (th0 - aa / (aa + kds))).const_add (aa / (aa + kds))
  rw [hder.deriv]
  field_simp
  ring

/-- At time zero, the exponentially relaxing passive fraction equals the initial coverage th0. -/
theorem relaxing_coverage_starts_at_initial_value (aa kds th0 : ℝ) (haa : 0 < aa) (hkds : 0 < kds) (hth0 : 0 < th0) :
    aa / (aa + kds) + (th0 - aa / (aa + kds)) * exp ((-(aa + kds)) * 0) = th0 := by
  norm_num

/-- For the weight w = (m − 1)/m, the exponent −w + (1 − w)(m − 1), which is the power of C in the geometric mean u^w·v^(1−w), is zero. -/
theorem geometric_mean_concentration_exponent_vanishes (mg wt : ℝ) (hmg : 0 < mg) (ewt : wt = (mg - 1) / mg) :
    (-wt) + (1 - wt) * (mg - 1) = 0 := by
  subst ewt
  field_simp
  ring

/-- The contrast between loaded and recessed areas, R/R₀ = (1 + Kz·qq)/(1 + Ks·qq), has the derivative (Kz − Ks)/(1 + Ks·qq)² with respect to qq = C^m. -/
theorem contrast_derivative_wrt_concentration_power (Ks Kz qq : ℝ) (hKs : 0 < Ks) (hKz : 0 < Kz) (hqq : 0 < qq) :
    deriv (fun qq ↦ (1 + Kz * qq) / (1 + Ks * qq)) qq = (Kz - Ks) / (1 + Ks * qq) ^ 2 := by
  have hder : HasDerivAt (fun qq ↦ (1 + Kz * qq) / (1 + Ks * qq)) _ qq :=
    (((hasDerivAt_id' _).const_mul Kz).const_add 1).fun_div (((hasDerivAt_id' _).const_mul Ks).const_add 1) (by positivity)
  rw [hder.deriv]
  ring

end NickelPolishingWithPassivationFilmCoverage
